import Mathlib

/-!
# Displacive excitation of a coherent phonon

Light lifts nn electrons per cell from a valence to a conduction level of a crystal. An undamped, classical zone-centre mode has displacement x (a length), mass Ms per cell and angular frequency w. To second order, the x-dependent energy per cell is Ms·w²·x²/2 + Ds·nn·x, where Ds is the derivative of the level spacing with respect to x. Light exerts no direct force. The minimum lies at κ·nn, with κ = −Ds/(Ms·w²).

A sudden excitation at time t = 0 creates n₀ carriers per cell, which decay as n₀·exp(−b·t) with constant rate b. Write k = κ·n₀ for the initial shift of the minimum and As = k·w²/(w² + b²). The mode, initially at rest, then moves as

Q₀(t) = As·[exp(−b·t) − cos(w·t) + (b/w)·sin(w·t)].

The theorems take this expression as given and assume w, Ms, b and k positive.
-/

open Real

namespace DisplaciveExcitationOfACoherentPhonon

/-- For positive x and nn, the force −d/dx (Ms·w²·x²/2 + Ds·nn·x) divided by the mode mass Ms equals −w²·x + w²·κ·nn, with κ = −Ds/(Ms·w²). -/
theorem mode_acceleration_from_energy (w x nn Ms Ds : ℝ) (hw : 0 < w) (hx : 0 < x) (hnn : 0 < nn) (hMs : 0 < Ms) :
    (-deriv (fun x ↦ Ms * w ^ 2 * x ^ 2 / 2 + Ds * nn * x) x) / Ms = (-w ^ 2) * x + w ^ 2 * ((-Ds) / (Ms * w ^ 2)) * nn := by
  have hder : HasDerivAt (fun x ↦ Ms * w ^ 2 * x ^ 2 / 2 + Ds * nn * x) _ x :=
    ((((hasDerivAt_id' _).fun_pow 2).const_mul (Ms * w ^ 2)).div_const 2).fun_add ((hasDerivAt_id' _).const_mul (Ds * nn))
  rw [hder.deriv]
  field_simp
  ring

/-- The displacement Q₀ vanishes at the moment of excitation, stated as Q₀(0) + k = k. -/
theorem sudden_excitation_initial_displacement_zero (w b k : ℝ) (hw : 0 < w) (hb : 0 < b) (hk : 0 < k) :
    k * w ^ 2 / (w ^ 2 + b ^ 2) * (exp ((-b) * 0) - cos (w * 0) + b / w * sin (w * 0)) + k = k := by
  norm_num

/-- For t > 0, the velocity of the mode after sudden excitation is dQ₀/dt = As·[b·(cos(w·t) − exp(−b·t)) + w·sin(w·t)]. -/
theorem sudden_excitation_velocity (t w b k As : ℝ) (ht : 0 < t) (hw : 0 < w) (hb : 0 < b) (hk : 0 < k)
    (eAs : As = k * w ^ 2 / (w ^ 2 + b ^ 2)) :
    deriv (fun t ↦ k * w ^ 2 / (w ^ 2 + b ^ 2) * (exp ((-b) * t) - cos (w * t) + b / w * sin (w * t))) t = As * (b * (cos (w * t) - exp ((-b) * t)) + w * sin (w * t)) := by
  subst eAs
  have hder : HasDerivAt (fun t ↦ k * w ^ 2 / (w ^ 2 + b ^ 2) * (exp ((-b) * t) - cos (w * t) + b / w * sin (w * t))) _ t :=
    ((((hasDerivAt_id' _).const_mul (-b)).exp.fun_sub ((hasDerivAt_id' _).const_mul w).cos).fun_add (((hasDerivAt_id' _).const_mul w).sin.const_mul (b / w))).const_mul (k * w ^ 2 / (w ^ 2 + b ^ 2))
  rw [hder.deriv]
  field_simp
  ring

end DisplaciveExcitationOfACoherentPhonon
